import Mathlib

/-!
# Growth rate of surface ripples under ion erosion

A uniform, steady ion beam erodes a surface, while a current along the surface smooths it without loss of material. The height h(x,t) of a small disturbance, measured from the receding mean plane in a frame that moves with any sideways drift of the pattern, obeys h_t = −Sc·h_xx − Bc·h_xxxx, where subscripts denote partial derivatives. Sc > 0 is the derivative of the vertical erosion rate with respect to h_xx, taken on the flat surface. Bc > 0 is the constant in the volume current per unit width, Bc·h_xxx. A ripple of wavelength λ has the wavenumber k = 2π/λ, and its amplitude is proportional to exp(sig·t), with the growth rate sig = Sc·k² − Bc·k⁴.
-/

open Real

namespace GrowthRateOfSurfaceRipplesUnder

/-- The amplitude growth rate of a ripple with wavenumber k equals Sc²/(4·Bc) minus Bc times the square of k² − Sc/(2·Bc). -/
theorem growth_rate_eq_completed_square (k Sc Bc sig : ℝ) (hk : 0 < k) (hSc : 0 < Sc) (hBc : 0 < Bc)
    (esig : sig = Sc * k ^ 2 - Bc * k ^ 4) :
    sig = Sc ^ 2 / (4 * Bc) - Bc * (k ^ 2 - Sc / (2 * Bc)) ^ 2 := by
  subst esig
  field_simp
  ring

/-- The derivative of the growth rate Sc·k² − Bc·k⁴ with respect to the wavenumber k is zero at k = √(Sc/(2·Bc)). -/
theorem growth_rate_stationary_at_sqrt (Sc Bc : ℝ) (hSc : 0 < Sc) (hBc : 0 < Bc) :
    deriv (fun k ↦ Sc * k ^ 2 - Bc * k ^ 4) (√(Sc / (2 * Bc))) = 0 := by
  have hder : HasDerivAt (fun k ↦ Sc * k ^ 2 - Bc * k ^ 4) _ (√(Sc / (2 * Bc))) :=
    (((hasDerivAt_id' _).fun_pow 2).const_mul Sc).fun_sub (((hasDerivAt_id' _).fun_pow 4).const_mul Bc)
  rw [hder.deriv]
  grind

end GrowthRateOfSurfaceRipplesUnder
